import Mathlib

/-!
# Doping gradient at a Gaussian junction

A fixed donor dose diffuses from the closed surface x = 0 of a solid, with a diffusion coefficient D independent of position and concentration. After time t the donor concentration at depth x is N(x) = Sf·exp(−x²/(4Dt)), where Sf is the surface concentration at that time. The acceptor background has the uniform concentration Bg. For Sf > Bg the net doping N − Bg vanishes at the junction depth z.

The magnitude of the net doping gradient at the junction is af = 2·Bg·ln(Sf/Bg)/z; the first two theorems take this formula as a premise. Lg stands for ln(Sf/Bg), and w = (x − z)/z is the distance from the junction in units of its depth, positive into the solid. In these terms the net doping divided by Bg is exp(−2·Lg·w − Lg·w²) − 1. In the theorems, log is the natural logarithm.
-/

open Real

namespace DopingGradientAtAGaussianJunction

/-- At fixed junction depth z and background Bg, with Bg, Sf and z positive and ln(Sf/Bg) ≠ 0, the gradient varies with the surface concentration according to Sf·∂af/∂Sf = af/ln(Sf/Bg). -/
theorem gradient_sensitivity_to_surface_concentration_at_fixed_depth (Bg Sf z af : ℝ) (hBg : 0 < Bg) (hSf : 0 < Sf) (hz : 0 < z) (hne : log (Sf / Bg) ≠ 0)
    (eaf : af = 2 * Bg * log (Sf / Bg) / z) :
    Sf * deriv (fun Sf ↦ 2 * Bg * log (Sf / Bg) / z) Sf = af / log (Sf / Bg) := by
  subst eaf
  have hder : HasDerivAt (fun Sf ↦ 2 * Bg * log (Sf / Bg) / z) _ Sf :=
    ((((hasDerivAt_id' _).div_const Bg).log (by positivity)).const_mul (2 * Bg)).div_const z
  rw [hder.deriv]
  field_simp

/-- At fixed junction depth z and surface concentration Sf, with Bg, Sf and z positive and ln(Sf/Bg) ≠ 0, the gradient varies with the background according to Bg·∂af/∂Bg = af·(1 − 1/ln(Sf/Bg)). -/
theorem gradient_sensitivity_to_background_at_fixed_depth (Bg Sf z af : ℝ) (hBg : 0 < Bg) (hSf : 0 < Sf) (hz : 0 < z) (hne : log (Sf / Bg) ≠ 0)
    (eaf : af = 2 * Bg * log (Sf / Bg) / z) :
    Bg * deriv (fun Bg ↦ 2 * Bg * log (Sf / Bg) / z) Bg = af * (1 - 1 / log (Sf / Bg)) := by
  subst eaf
  have hder : HasDerivAt (fun Bg ↦ 2 * Bg * log (Sf / Bg) / z) _ Bg :=
    (((hasDerivAt_id' _).const_mul 2).fun_mul (((hasDerivAt_const _ Sf).fun_div (hasDerivAt_id' _) (by positivity)).log (by positivity))).div_const z
  rw [hder.deriv]
  field_simp
  ring

/-- For Lg > 0, the net doping in units of the background, exp(−2·Lg·w − Lg·w²) − 1, has the derivative −2·Lg with respect to w at the junction w = 0. -/
theorem scaled_net_doping_slope_at_junction (Lg : ℝ) (hLg : 0 < Lg) :
    deriv (fun w ↦ exp ((-2) * Lg * w - Lg * w ^ 2) - 1) 0 = (-2) * Lg := by
  have hder : HasDerivAt (fun w ↦ exp ((-2) * Lg * w - Lg * w ^ 2) - 1) _ 0 :=
    (((hasDerivAt_id' _).const_mul ((-2) * Lg)).fun_sub (((hasDerivAt_id' _).fun_pow 2).const_mul Lg)).exp.sub_const 1
  rw [hder.deriv]
  norm_num

end DopingGradientAtAGaussianJunction
